import Mathlib

/-!
# Ionisation balance of a discharge with a step cross section

In a steady electropositive discharge, ionisation in the volume balances ion loss at the wall: K_iz·X = u_B. Here K_iz is the ionisation rate coefficient, X is gas density times plasma volume divided by effective loss area, and u_B ∝ √T_e is the Bohm speed. Electrons are Maxwellian at temperature T_e; atoms are at rest, undepleted and ionised in one step. The model cross section is zero below a threshold E_iz and constant above it. The theorems' variable is x = E_iz/T_e > 0, with both energies in volts, so −x·d/dx is the derivative with respect to ln T_e.

The Maxwellian average, taken as given, is K_iz = K₀·exp(−x), with prefactor K₀ proportional to (1 + x)/√x. The balance becomes S·(1 + x)·exp(−x) = 1, where S is proportional to X and independent of T_e. A quantity's logarithmic slope is the derivative of its logarithm with respect to ln T_e.
-/

open Real

namespace IonisationBalanceOfADischargeWith

/-- For x > 0, the temperature-dependent factor (1 + x)/√x of the prefactor K₀ has logarithmic slope (1 − x)/(2(1 + x)) with respect to T_e. -/
theorem log_slope_of_rate_prefactor (x : ℝ) (hx : 0 < x) :
    (-x) * deriv (fun x ↦ log ((1 + x) / √x)) x = (1 - x) / (2 * (1 + x)) := by
  have hder : HasDerivAt (fun x ↦ log ((1 + x) / √x)) _ x :=
    (((hasDerivAt_id' _).const_add 1).fun_div ((hasDerivAt_id' _).sqrt (by positivity)) (by positivity)).log (by positivity)
  rw [hder.deriv]
  field_simp
  rw [Real.sq_sqrt (by positivity)]
  ring

/-- For x > 0, the logarithmic slopes that make up that of K_iz/u_B, namely x from the exponential, plus (1 − x)/(2(1 + x)) from the prefactor, minus 1/2 from the Bohm speed, total x²/(1 + x). -/
theorem sum_of_log_slopes_for_ionisation_to_loss_ratio (x : ℝ) (hx : 0 < x) :
    x + (1 - x) / (2 * (1 + x)) - 1 / 2 = x ^ 2 / (1 + x) := by
  field_simp
  ring

/-- For x > 0, the factor (1 + x)·exp(−x) in the ionisation balance has derivative −x·exp(−x) with respect to x. -/
theorem derivative_of_balance_factor (x : ℝ) (hx : 0 < x) :
    deriv (fun x ↦ (1 + x) * exp (-x)) x = (-x) * exp (-x) := by
  have hder : HasDerivAt (fun x ↦ (1 + x) * exp (-x)) _ x :=
    ((hasDerivAt_id' _).const_add 1).fun_mul (hasDerivAt_id' _).fun_neg.exp
  rw [hder.deriv]
  ring

end IonisationBalanceOfADischargeWith
